import Mathlib

/-!
# Moiré period of aligned WS₂ on WSe₂ under strain

One layer of WS₂ lies on one layer of WSe₂. Both are taken as rigid, flat hexagonal lattices with aligned axes (zero twist). The lattice constant of WS₂ is p and that of WSe₂ is q. For q > p, the moiré period (the lattice constant of the moiré pattern) is pq/(q − p).

In the theorem on stretched WS₂, p is the lattice constant of WS₂ before stretching, and m is the relative lattice mismatch before stretching, so that WSe₂ has the lattice constant (1 + m)p. The strain g, equal in all in-plane directions, changes the lattice constant of WS₂ to (1 + g)p and leaves WSe₂ as it is. The expressions there are moiré periods for g < m. The unstretched period is written as (1 + m)p/m.
-/

open Real

namespace MoirPeriodOfAlignedWsOn

/-- The logarithmic derivative of the moiré period with respect to the logarithm of the WS₂ lattice constant, at fixed WSe₂ lattice constant, is q/(q − p). -/
theorem log_deriv_moire_period_wrt_ws2_lattice_constant (p q : ℝ) (hp : 0 < p) (hq : 0 < q) (hne : q - p ≠ 0) :
    deriv (fun p ↦ p * q / (q - p)) p * (q - p) / q = q / (q - p) := by
  have hder : HasDerivAt (fun p ↦ p * q / (q - p)) _ p :=
    ((hasDerivAt_id' _).mul_const q).fun_div ((hasDerivAt_id' _).const_sub q) hne
  rw [hder.deriv]
  field_simp
  ring

/-- The logarithmic derivative of the moiré period with respect to the logarithm of the WSe₂ lattice constant, at fixed WS₂ lattice constant, is −p/(q − p). -/
theorem log_deriv_moire_period_wrt_wse2_lattice_constant (p q : ℝ) (hp : 0 < p) (hq : 0 < q) (hne : q - p ≠ 0) :
    deriv (fun q ↦ p * q / (q - p)) q * (q - p) / p = (-p) / (q - p) := by
  have hder : HasDerivAt (fun q ↦ p * q / (q - p)) _ q :=
    ((hasDerivAt_id' _).const_mul p).fun_div ((hasDerivAt_id' _).sub_const p) hne
  rw [hder.deriv]
  field_simp
  ring

/-- The moiré period with only the WS₂ stretched, divided by the unstretched period, is (1 + g)m/(m − g). -/
theorem moire_period_ratio_of_stretched_ws2 (p m g : ℝ) (hp : 0 < p) (hm : 0 < m) (hg : 0 < g) (hne : (1 + m) * p - (1 + g) * p ≠ 0)
    (hne1 : m - g ≠ 0) :
    (1 + g) * p * (1 + m) * p / ((1 + m) * p - (1 + g) * p) / ((1 + m) * p / m) = (1 + g) * m / (m - g) := by
  grind

end MoirPeriodOfAlignedWsOn
